import Mathlib

/-!
# Slater's rate for a four-membered ring: sensitivity to temperature and bond stiffness

A classical, non-rotating, harmonic molecule is canonically distributed. A coordinate q, linear in the displacements, rises through the critical value qsy at the rate k = √(Gsy/Csy)/(2π) · exp(−xsy), where xsy = qsy²/(2·Csy·Tsy). Here Tsy is the thermal energy (Boltzmann's constant times temperature), Gsy the inverse effective mass of q, Csy its compliance (extension per static force), and xsy the threshold energy divided by Tsy.

In a planar square ring of four masses, with all springs relaxed in the square, q is the extension of one side, the breaking bond, with spring constant kk. The other three sides have spring constant fy, and both diagonals gy. The inverse compliance is then 1/Csy = kk + 1/(3/fy + 4/gy). This expression and the rate formula are taken as premises. All parameters are positive, and log is the natural logarithm.
-/

open Real

namespace SlaterSRateForAFour

/-- At fixed Gsy, Csy and qsy, the sensitivity of the rate to temperature, ∂ln k/∂ln Tsy, equals xsy, the threshold energy divided by the thermal energy. -/
theorem temperature_sensitivity_of_rate_eq_reduced_threshold (Gsy Csy qsy Tsy xsy : ℝ) (hGsy : 0 < Gsy) (hCsy : 0 < Csy) (hqsy : 0 < qsy)
    (hTsy : 0 < Tsy) (exsy : xsy = qsy ^ 2 / (2 * Csy * Tsy)) :
    Tsy * deriv (fun Tsy ↦ log (√(Gsy / Csy) / (2 * π)) - qsy ^ 2 / (2 * Csy * Tsy)) Tsy = xsy := by
  subst exsy
  have hder : HasDerivAt (fun Tsy ↦ log (√(Gsy / Csy) / (2 * π)) - qsy ^ 2 / (2 * Csy * Tsy)) _ Tsy :=
    ((hasDerivAt_const _ (qsy ^ 2)).fun_div ((hasDerivAt_id' _).const_mul (2 * Csy)) (by positivity)).const_sub (log (√(Gsy / Csy) / (2 * π)))
  rw [hder.deriv]
  field_simp
  ring

/-- With the other five springs fixed, the sensitivity of the ring's inverse compliance to the spring constant of the breaking bond, ∂ln(1/Csy)/∂ln kk, equals (4·fy + 3·gy)/(4·(fy + gy)) at kk = fy, where all four sides are equally stiff. -/
theorem sensitivity_of_inverse_compliance_to_breaking_bond (fy gy : ℝ) (hfy : 0 < fy) (hgy : 0 < gy) :
    fy * deriv (fun kk ↦ log (kk + 1 / (3 / fy + 4 / gy))) fy = (4 * fy + 3 * gy) / (4 * (fy + gy)) := by
  have hder : HasDerivAt (fun kk ↦ log (kk + 1 / (3 / fy + 4 / gy))) _ fy :=
    ((hasDerivAt_id' _).add_const (1 / (3 / fy + 4 / gy))).log (by positivity)
  rw [hder.deriv]
  field_simp
  ring

end SlaterSRateForAFour
